import Mathlib

/-!
# Field matching at a flat surface under grazing incidence

A plane wave of unit amplitude, with its electric field parallel to the surface, falls from vacuum at grazing angle θ onto the sharp, flat surface of a substrate of index n. Part of it is reflected at this surface, and no wave comes back from deeper in the substrate. The depth z increases into the substrate, the surface is at z = 0, and k is the vacuum wavenumber. The symbol sa is sin θ, and ub is √(n² − cos²θ); they are the normal components of the wavevector in vacuum and in the substrate, each divided by k. Both are taken as real and positive. The reflected amplitude is (sa − ub)/(sa + ub), and the transmitted amplitude is 2·sa/(sa + ub).
-/

open Real

namespace FieldMatchingAtAFlatSurface

/-- With the given amplitudes, the sum of the incident and reflected fields at the surface equals the transmitted field there. -/
theorem field_continuous_at_surface (sa ub : ℝ) (hsa : 0 < sa) (hub : 0 < ub) :
    1 + (sa - ub) / (sa + ub) = 2 * sa / (sa + ub) := by
  field_simp
  ring

/-- With the given amplitudes, the derivative of the field with respect to z, divided by ik, has the same value on both sides of the surface. -/
theorem field_normal_derivative_continuous_at_surface (sa ub : ℝ) (hsa : 0 < sa) (hub : 0 < ub) :
    sa * (1 - (sa - ub) / (sa + ub)) = ub * 2 * sa / (sa + ub) := by
  field_simp
  ring

end FieldMatchingAtAFlatSurface
